import Mathlib

/-!
# Sign changes of the retarded Klein–Gordon Green's function: dependence on mass and distance

A free particle of mass m > 0 in three dimensions obeys the Klein–Gordon equation, with inverse reduced Compton wavelength μ = mc/ħ. At distance r from a point impulse at t = 0, the retarded Green's function behind the front is proportional to J₁(μs)/s, where s = √(c²t² − r²) and J₁ is the Bessel function of order one. It changes sign where μs = jₙ, the nth positive zero of J₁. The time tₙ of this sign change, expressed as a length, is therefore Tₙ = ctₙ = √(r² + ξₙ/μ²), with ξₙ = jₙ². The theorems take this expression as given and differentiate it. In them, mv is μ, rv is r and xv is ξₙ, all positive.
-/

open Real

namespace SignChangesOfTheRetardedKlein

/-- At fixed distance r and fixed ξₙ, the derivative of Tₙ = √(r² + ξₙ/μ²) with respect to μ is −ξₙ/(μ³Tₙ). -/
theorem sign_change_time_deriv_inverse_compton_wavelength (mv rv xv : ℝ) (hmv : 0 < mv) (hrv : 0 < rv) (hxv : 0 < xv) :
    deriv (fun mv ↦ √(rv ^ 2 + xv / mv ^ 2)) mv = (-xv) / (mv ^ 3 * √(rv ^ 2 + xv / mv ^ 2)) := by
  have hder : HasDerivAt (fun mv ↦ √(rv ^ 2 + xv / mv ^ 2)) _ mv :=
    (((hasDerivAt_const _ xv).fun_div ((hasDerivAt_id' _).fun_pow 2) (by positivity)).const_add (rv ^ 2)).sqrt (by positivity)
  rw [hder.deriv]
  field_simp
  ring

/-- At fixed μ and ξₙ, the derivative of Tₙ = √(r² + ξₙ/μ²) with respect to the distance r from the impulse is r/Tₙ. -/
theorem sign_change_time_deriv_distance (mv rv xv : ℝ) (hmv : 0 < mv) (hrv : 0 < rv) (hxv : 0 < xv) :
    deriv (fun rv ↦ √(rv ^ 2 + xv / mv ^ 2)) rv = rv / √(rv ^ 2 + xv / mv ^ 2) := by
  have hder : HasDerivAt (fun rv ↦ √(rv ^ 2 + xv / mv ^ 2)) _ rv :=
    (((hasDerivAt_id' _).fun_pow 2).add_const (xv / mv ^ 2)).sqrt (by positivity)
  rw [hder.deriv]
  ring

end SignChangesOfTheRetardedKlein
